import Mathlib

/-!
# Linear grading of the valence-band step in a p-on-n HgCdTe heterojunction

Holes pass from a narrow-gap n layer into a wide-gap P layer, both of HgCdTe. The doping changes abruptly at the junction, the permittivity ε is uniform, there is no interface charge, and the depletion approximation holds. The composition raises the hole energy by the valence-band step B, linearly over the grading length L, which starts at the junction and ends inside the depleted part of the P layer. The position x is measured from the junction into the P layer, and w is the depletion width on the P side. The coefficient g is q²Nₐ/ε, with elementary charge q and acceptor density Nₐ in the P layer. The hole energy never rises along the path exactly when L(w − L) ≥ B/g, or equivalently w ≥ L + B/(gL).
-/

open Real

namespace LinearGradingOfTheValenceBand

/-- If the hole energy in the graded layer is g(w − x)²/2 + Bx/L, its derivative with respect to x is the grading slope B/L minus the electrostatic term g(w − x). -/
theorem deriv_hole_energy_in_graded_layer (x w L g B : ℝ) (hx : 0 < x) (hw : 0 < w) (hL : 0 < L) (hg : 0 < g) (hB : 0 < B) :
    deriv (fun x ↦ g * (w - x) ^ 2 / 2 + B * x / L) x = B / L - g * (w - x) := by
  have hder : HasDerivAt (fun x ↦ g * (w - x) ^ 2 / 2 + B * x / L) _ x :=
    (((((hasDerivAt_id' _).const_sub w).fun_pow 2).const_mul g).div_const 2).fun_add (((hasDerivAt_id' _).const_mul B).div_const L)
  rw [hder.deriv]
  ring

/-- The grading length times the depletion width left beyond the grade equals w²/4 minus the square of the difference between L and w/2. -/
theorem grading_length_mul_remaining_depletion_width (w L : ℝ) (hw : 0 < w) (hL : 0 < L) :
    L * (w - L) = w ^ 2 / 4 - (L - w / 2) ^ 2 := by
  ring

/-- The square of L + B/(gL), the smallest P-side depletion width without a spike for grading length L, equals 4B/g plus the square of L − B/(gL). -/
theorem sq_minimum_spike_free_depletion_width (L g B : ℝ) (hL : 0 < L) (hg : 0 < g) (hB : 0 < B) :
    (L + B / (g * L)) ^ 2 = 4 * B / g + (L - B / (g * L)) ^ 2 := by
  field_simp
  ring

end LinearGradingOfTheValenceBand
